import Mathlib

/-!
# Bounds on a metal's conductivity: sensitivity to the measured conductivity of its composite

A porous metal layer has its pores completely filled with a second metal, the filler. The layer is statistically homogeneous and isotropic and large compared with its pores. Both phases are isotropic and obey Fourier's law, with temperature and normal heat flux continuous at the interfaces. The layer's effective thermal conductivity y exceeds the filler's conductivity q, and ph is the volume fraction of the porous metal. The Hashin–Shtrikman bounds, solved for the conductivity k of the porous metal itself, give a lower bound kn and, where a finite one exists, an upper bound kx. The lower bound is the positive root of 2·ph·k² − bs·k − ph·q·y = 0, where bs = (3 − ph)·y − (3 − 2·ph)·q, and Ss is the square root of this quadratic's discriminant.
-/

open Real

namespace BoundsOnAMetalSConductivity

/-- At fixed volume fraction and filler conductivity, the lower bound kn on the metal's conductivity changes with the layer's effective conductivity y at the rate ((3 − ph)·kn + ph·q)/Ss. -/
theorem deriv_lower_bound_wrt_effective_conductivity (y ph q bs Ss kn : ℝ) (hy : 0 < y) (hph : 0 < ph) (hq : 0 < q) (hne : Ss ≠ 0)
    (ebs : bs = (3 - ph) * y - (3 - 2 * ph) * q) (eSs : Ss = √(bs ^ 2 + 8 * ph ^ 2 * q * y))
    (ekn : kn = (bs + Ss) / (4 * ph)) :
    deriv (fun y ↦ ((3 - ph) * y - (3 - 2 * ph) * q + √(((3 - ph) * y - (3 - 2 * ph) * q) ^ 2 + 8 * ph ^ 2 * q * y)) / (4 * ph)) y = ((3 - ph) * kn + ph * q) / Ss := by
  subst ekn eSs ebs
  have hder : HasDerivAt (fun y ↦ ((3 - ph) * y - (3 - 2 * ph) * q + √(((3 - ph) * y - (3 - 2 * ph) * q) ^ 2 + 8 * ph ^ 2 * q * y)) / (4 * ph)) _ y :=
    ((((hasDerivAt_id' _).const_mul (3 - ph)).sub_const ((3 - 2 * ph) * q)).fun_add ((((((hasDerivAt_id' _).const_mul (3 - ph)).sub_const ((3 - 2 * ph) * q)).fun_pow 2).fun_add ((hasDerivAt_id' _).const_mul (8 * ph ^ 2 * q))).sqrt (by positivity))).div_const (4 * ph)
  rw [hder.deriv]
  field_simp
  ring

/-- At fixed volume fraction and filler conductivity, the upper bound kx on the metal's conductivity changes with the layer's effective conductivity y at the rate ph·(kx − q)²/(y − q)². -/
theorem deriv_upper_bound_wrt_effective_conductivity (y ph q kx : ℝ) (hy : 0 < y) (hph : 0 < ph) (hq : 0 < q)
    (hne : ph / (y - q) - (1 - ph) / (3 * q) ≠ 0) (hne1 : y - q ≠ 0) (hne2 : (y - q) ^ 2 ≠ 0)
    (ekx : kx = q + 1 / (ph / (y - q) - (1 - ph) / (3 * q))) :
    deriv (fun y ↦ q + 1 / (ph / (y - q) - (1 - ph) / (3 * q))) y = ph * (kx - q) ^ 2 / (y - q) ^ 2 := by
  subst ekx
  have hder : HasDerivAt (fun y ↦ q + 1 / (ph / (y - q) - (1 - ph) / (3 * q))) _ y :=
    ((hasDerivAt_const _ 1).fun_div (((hasDerivAt_const _ ph).fun_div ((hasDerivAt_id' _).sub_const q) hne1).sub_const ((1 - ph) / (3 * q))) hne).const_add q
  rw [hder.deriv]
  simp
  ring

end BoundsOnAMetalSConductivity
